import Mathlib

/-!
# Motion of a lepton in a rotating electric field

A positron starts from rest in a uniform electric field of magnitude E rotating at angular frequency om, and moves for a time t without emitting. Units have ħ = c = 1, and f = eE is the electric force. The momentum components along and across the field, in its plane of rotation, are taken to obey dp∥/dt = f − om·p⊥ and dp⊥/dt = om·p∥.

Further, ms is the electron mass, al is the fine-structure constant, and M = E/(al·E_S) is the reduced field strength, with E_S = ms²/e, so that f = al·M·ms². For om·t ≪ 1 and ms ≪ p⊥ ≪ p∥, the transverse momentum is approximately f·om·t²/2, and the quantum parameter governing photon emission is approximately χ = al·M·p⊥/ms = al²·M²·ms·om·t²/2. All variables are positive.
-/

open Real

namespace MotionOfALeptonInA

/-- For p∥ = f·sin(om·t)/om and p⊥ = f·(1 − cos(om·t))/om, the time derivative of p∥ equals f − om·p⊥. -/
theorem momentum_along_field_satisfies_equation_of_motion (om t f : ℝ) (hom : 0 < om) (ht : 0 < t) (hf : 0 < f) :
    deriv (fun t ↦ f * sin (om * t) / om) t = f - om * f * (1 - cos (om * t)) / om := by
  have hder : HasDerivAt (fun t ↦ f * sin (om * t) / om) _ t :=
    (((hasDerivAt_id' _).const_mul om).sin.const_mul f).div_const om
  rw [hder.deriv]
  field_simp
  ring

/-- For p∥ = f·sin(om·t)/om and p⊥ = f·(1 − cos(om·t))/om, the time derivative of p⊥ equals om·p∥. -/
theorem momentum_across_field_satisfies_equation_of_motion (om t f : ℝ) (hom : 0 < om) (ht : 0 < t) (hf : 0 < f) :
    deriv (fun t ↦ f * (1 - cos (om * t)) / om) t = om * f * sin (om * t) / om := by
  have hder : HasDerivAt (fun t ↦ f * (1 - cos (om * t)) / om) _ t :=
    ((((hasDerivAt_id' _).const_mul om).cos.const_sub 1).const_mul f).div_const om
  rw [hder.deriv]
  ring

/-- At fixed rotation frequency, the short-time expression χ = al²·M²·ms·om·t²/2 keeps its value when the field strength M is doubled and the time t is halved. -/
theorem doubled_field_gives_same_quantum_parameter_in_half_the_time (al ms om M t : ℝ) (hal : 0 < al) (hms : 0 < ms) (hom : 0 < om) (hM : 0 < M) (ht : 0 < t) :
    al ^ 2 * (2 * M) ^ 2 * ms * om * (t / 2) ^ 2 / 2 = al ^ 2 * M ^ 2 * ms * om * t ^ 2 / 2 := by
  ring

end MotionOfALeptonInA
